import Mathlib

/-!
# Stationary thickness distribution of an involatile halide layer: two identities for its exponent

Halogen atoms etch a semiconductor through a halide film that attenuates their flux J₀ by exp(−d/λ) at thickness d. Each product unit consumes m atoms; covered surface loses product at constant flux G. The film consists of independent columns of units of height a, gained and lost singly at random. With r = J₀/(mG) and ε = a/λ, the stationary probability of k units is Pₖ = P₀rᵏexp[−εk(k−1)/2], where P₀ is the bare fraction. Put dₛ = λ ln r, the steady thickness of a continuous film for r > 1, and κ = dₛ/a + 1/2.

In the first theorem, rs is the supply ratio r, es is the ratio ε, and k is the number of units, taken as real. In the second, ls is the attenuation length λ, xs is dₛ, and es is the height a itself.
-/

open Real

namespace StationaryThicknessDistributionOfAnInvolatile

/-- For r > 0 and ε > 0, the exponent k ln r − εk(k − 1)/2 of Pₖ/P₀ equals εκ²/2 − ε(k − κ)²/2, where κ = (ln r)/ε + 1/2. -/
theorem thickness_distribution_exponent_completed_square (rs es k : ℝ) (hrs : 0 < rs) (hes : 0 < es) :
    k * log rs - es * k * (k - 1) / 2 = es * (log rs / es + 1 / 2) ^ 2 / 2 - es * (k - log rs / es - 1 / 2) ^ 2 / 2 := by
  field_simp
  ring

/-- For positive λ, a and dₛ, the expression (a/λ)(κ² − 1/4)/2 with κ = dₛ/a + 1/2 equals dₛ(dₛ + a)/(2aλ). This quantity is the negative of the exponent in an upper bound on the bare fraction P₀; the bound itself is not proved here. -/
theorem bare_fraction_bound_exponent_in_terms_of_steady_thickness (ls es xs : ℝ) (hls : 0 < ls) (hes : 0 < es) (hxs : 0 < xs) :
    es / ls * ((xs / es + 1 / 2) ^ 2 - 1 / 4) / 2 = xs * (xs + es) / (2 * es * ls) := by
  field_simp
  ring

end StationaryThicknessDistributionOfAnInvolatile
